import Mathlib

/-!
# Bit response and eye height of a single-pole link

Bits b = ±1, each held for a period T, drive a noiseless linear channel tau·dy/dt + y = b with time constant tau > 0. Here t is the time since the start of a bit, y0 is the output y at that start, and x = T/tau. All bit patterns are allowed, and the output is sampled at the end of each bit. The eye height, the lowest sample for +1 minus the highest for −1, is 2(1 − 2·exp(−x)).

For a photodiode with capacitance C, load R and peak-to-peak current swing ΔI, tau = RC and the voltage eye is V = R·ΔI·(1 − 2·exp(−x)). In units of ΔI·T/C it is g(x) = (1 − 2·exp(−x))/x. At fixed C and T, varying the load varies x. The theorems check the response during one bit and compute two derivatives used to find the best load.
-/

open Real

namespace BitResponseAndEyeHeightOf

/-- For a constant input b, the output y(t) = b + (y0 − b)·exp(−t/tau) satisfies tau·dy/dt + y = b at every t > 0. -/
theorem exponential_relaxation_solves_channel_equation (t tau y0 b : ℝ) (ht : 0 < t) (htau : 0 < tau) :
    tau * deriv (fun t ↦ b + (y0 - b) * exp ((-t) / tau)) t + b + (y0 - b) * exp ((-t) / tau) = b := by
  have hder : HasDerivAt (fun t ↦ b + (y0 - b) * exp ((-t) / tau)) _ t :=
    (((hasDerivAt_id' _).fun_neg.div_const tau).exp.const_mul (y0 - b)).const_add b
  rw [hder.deriv]
  field_simp
  ring

/-- At the end of the bit, t = x·tau, the output b + (y0 − b)·exp(−t/tau) equals the weighted sum of the starting value y0, with weight exp(−x), and the present bit b, with weight 1 − exp(−x). -/
theorem output_after_one_bit_period (x tau y0 b : ℝ) (hx : 0 < x) (htau : 0 < tau) :
    b + (y0 - b) * exp ((-(x * tau)) / tau) = exp (-x) * y0 + (1 - exp (-x)) * b := by
  field_simp
  ring

/-- For x > 0, the scaled voltage eye g(x) = (1 − 2·exp(−x))/x has the derivative g′(x) = (2(1 + x)·exp(−x) − 1)/x². -/
theorem derivative_of_scaled_voltage_eye (x : ℝ) (hx : 0 < x) :
    deriv (fun x ↦ (1 - 2 * exp (-x)) / x) x = (2 * (1 + x) * exp (-x) - 1) / x ^ 2 := by
  have hder : HasDerivAt (fun x ↦ (1 - 2 * exp (-x)) / x) _ x :=
    (((hasDerivAt_id' _).fun_neg.exp.const_mul 2).const_sub 1).fun_div (hasDerivAt_id' _) (by positivity)
  rw [hder.deriv]
  ring

/-- For x > 0, the numerator 2(1 + x)·exp(−x) − 1 of g′(x) has the derivative −2x·exp(−x) with respect to x. -/
theorem derivative_of_eye_slope_numerator (x : ℝ) (hx : 0 < x) :
    deriv (fun x ↦ 2 * (1 + x) * exp (-x) - 1) x = (-2) * x * exp (-x) := by
  have hder : HasDerivAt (fun x ↦ 2 * (1 + x) * exp (-x) - 1) _ x :=
    ((((hasDerivAt_id' _).const_add 1).const_mul 2).fun_mul (hasDerivAt_id' _).fun_neg.exp).sub_const 1
  rw [hder.deriv]
  ring

end BitResponseAndEyeHeightOf
